import Mathlib

/-!
# Vacuum and thermal fluctuations of the averaged electric field

The free electromagnetic field is averaged in space with a normalised weight proportional to exp(−r²/a²), and optionally in time with one proportional to exp(−t²/τ²). In SI units, hb is ħ, cl the speed of light c, ep the permittivity ε₀, ch the elementary charge e and kT the thermal energy k_BT. The width of the spatial weight is a, and ell is the combined averaging length ℓ = √(a² + c²τ²). All seven are positive.

The following are taken as given. The vacuum variance of the averaged electric field, summed over three components, is ħc/(π²ε₀a⁴), with ℓ replacing a when time is averaged too. The Coulomb field of a proton at distance a is e/(4πε₀a²). In thermal equilibrium with small θ = ℓk_BT/(ħc), the leading addition to the variance is the vacuum variance times π⁴θ⁴/15.
-/

open Real

namespace VacuumAndThermalFluctuationsOfThe

/-- The vacuum variance ħc/(π²ε₀a⁴) divided by the square of the Coulomb field e/(4πε₀a²) equals 16ε₀ħc/e², for every width a. -/
theorem vacuum_variance_over_coulomb_field_squared_independent_of_width (a hb cl ep ch : ℝ) (ha : 0 < a) (hhb : 0 < hb) (hcl : 0 < cl) (hep : 0 < ep)
    (hch : 0 < ch) :
    hb * cl / (π ^ 2 * ep * a ^ 4) / (ch / (4 * π * ep * a ^ 2)) ^ 2 = 16 * ep * hb * cl / ch ^ 2 := by
  field_simp
  ring

/-- The leading thermal addition to the variance, ħc/(π²ε₀ℓ⁴) times π⁴θ⁴/15 with θ = ℓk_BT/(ħc), equals π²(k_BT)⁴/(15ε₀ħ³c³), for every averaging length ℓ. -/
theorem leading_thermal_addition_independent_of_averaging_length (hb cl kT ell ep : ℝ) (hhb : 0 < hb) (hcl : 0 < cl) (hkT : 0 < kT) (hell : 0 < ell)
    (hep : 0 < ep) :
    hb * cl / (π ^ 2 * ep * ell ^ 4) * π ^ 4 / 15 * (ell * kT / (hb * cl)) ^ 4 = π ^ 2 * kT ^ 4 / (15 * ep * hb ^ 3 * cl ^ 3) := by
  field_simp

end VacuumAndThermalFluctuationsOfThe
